import Mathlib

/-!
# Conductivity of a dilute composite of ellipsoidal particles: the single-particle field and the sphere and platelet limits

Heat is conducted steadily through an isotropic matrix containing dilute, non-touching ellipsoids, such as boron nitride platelets in epoxy. Fourier's law holds, there is no interfacial resistance, and each particle's conductivity axes coincide with its geometric axes.

The semi-axes are aa, ab, ac. The ellipsoidal coordinate s is zero on a particle's surface and positive outside, and Rs = R(s) = √((aa²+s)(ab²+s)(ac²+s)). A temperature disturbance x·F(s), with x the coordinate along semi-axis aa, satisfies Laplace's equation if F″ + (R′/R + 1/(aa²+s))F′ = 0; primes denote d/ds.

The matrix conductivity is kb, the particle conductivity along one principal axis is ka, and the filler volume fraction is ff. With L that axis's depolarisation factor, define β = (ka − kb)/(kb + L(ka − kb)). To first order in ff, aligned particles give the effective conductivity kb(1 + ff·β) along that axis.
-/

open Real

namespace ConductivityOfADiluteCompositeOf

/-- For s > 0, the function h(s) = 1/((aa²+s)R(s)) satisfies h′ = −(R′/R + 1/(aa²+s))h. This is the equation that the slope F′ of the temperature disturbance profile must obey outside the ellipsoid. -/
theorem disturbance_profile_slope_satisfies_ode (s aa ab ac Rs : ℝ) (hs : 0 < s) (haa : 0 < aa) (hab : 0 < ab) (hac : 0 < ac)
    (eRs : Rs = √((aa ^ 2 + s) * (ab ^ 2 + s) * (ac ^ 2 + s))) :
    deriv (fun s ↦ 1 / ((aa ^ 2 + s) * √((aa ^ 2 + s) * (ab ^ 2 + s) * (ac ^ 2 + s)))) s = (-(deriv (fun s ↦ √((aa ^ 2 + s) * (ab ^ 2 + s) * (ac ^ 2 + s))) s / Rs + 1 / (aa ^ 2 + s))) / ((aa ^ 2 + s) * Rs) := by
  subst eRs
  have hder1 : HasDerivAt (fun s ↦ 1 / ((aa ^ 2 + s) * √((aa ^ 2 + s) * (ab ^ 2 + s) * (ac ^ 2 + s)))) _ s :=
    (hasDerivAt_const _ 1).fun_div (((hasDerivAt_id' _).const_add (aa ^ 2)).fun_mul (((((hasDerivAt_id' _).const_add (aa ^ 2)).fun_mul ((hasDerivAt_id' _).const_add (ab ^ 2))).fun_mul ((hasDerivAt_id' _).const_add (ac ^ 2))).sqrt (by positivity))) (by positivity)
  have hder2 : HasDerivAt (fun s ↦ √((aa ^ 2 + s) * (ab ^ 2 + s) * (ac ^ 2 + s))) _ s :=
    ((((hasDerivAt_id' _).const_add (aa ^ 2)).fun_mul ((hasDerivAt_id' _).const_add (ab ^ 2))).fun_mul ((hasDerivAt_id' _).const_add (ac ^ 2))).sqrt (by positivity)
  rw [hder1.deriv, hder2.deriv]
  field_simp
  ring

/-- With the depolarisation factor of a sphere, L = 1/3, the coefficient β equals 3(ka − kb)/(ka + 2kb), the coefficient in Maxwell's dilute result. -/
theorem beta_for_sphere (ka kb : ℝ) (hka : 0 < ka) (hkb : 0 < kb) (hne : kb + 1 / 3 * (ka - kb) ≠ 0) :
    (ka - kb) / (kb + 1 / 3 * (ka - kb)) = 3 * (ka - kb) / (ka + 2 * kb) := by
  grind

/-- With L = 0, the limiting value in the plane of a thin platelet, the first-order conductivity kb(1 + ff·β) of aligned particles equals (1 − ff)kb + ff·ka, the rule for layers in parallel. -/
theorem thin_platelet_in_plane_conductivity_eq_parallel_rule (ff ka kb : ℝ) (hff : 0 < ff) (hka : 0 < ka) (hkb : 0 < kb)
    (hne : kb + 0 * (ka - kb) ≠ 0) :
    kb * (1 + ff * ((ka - kb) / (kb + 0 * (ka - kb)))) = (1 - ff) * kb + ff * ka := by
  grind

/-- With L = 1, the limiting value along the short axis of a thin platelet, the coefficient β equals 1 − kb/ka. -/
theorem beta_across_thin_platelet (ka kb : ℝ) (hka : 0 < ka) (hkb : 0 < kb) (hne : kb + 1 * (ka - kb) ≠ 0) :
    (ka - kb) / (kb + 1 * (ka - kb)) = 1 - kb / ka := by
  grind

end ConductivityOfADiluteCompositeOf
